import Mathlib

/-!
# Silicide growth through a fixed or an accumulating barrier

A metal film reacts with silicon to form a silicide, and a barrier layer lies between metal and silicide. Only metal atoms move through the two layers, driven by a constant total drop in their chemical potential. The permeability of a layer is the metal flux per unit of chemical potential gradient, taken as constant in each layer. Then a silicide of thickness x behind a barrier of thickness b grows at the rate dx/dt = Kg/(2(x + p·b)).

Here t is the time since the silicide thickness was zero, p is the permeability of the silicide divided by that of the barrier, and Kg is the constant in the barrier-free growth law x² = Kg·t. The silicide thickness is xf behind a fixed barrier of thickness w, and xs behind an accumulating barrier of thickness s·xs, where s is the constant ratio of barrier to silicide thickness.
-/

open Real

namespace SilicideGrowthThroughAFixedOr

/-- For a barrier of constant thickness w, the silicide thickness xf = √(Kg·t + (p·w)²) − p·w has the time derivative Kg/(2(xf + p·w)), as the rate law requires. -/
theorem fixed_barrier_growth_satisfies_rate_law (w p Kg t xf : ℝ) (hw : 0 < w) (hp : 0 < p) (hKg : 0 < Kg) (ht : 0 < t)
    (hne : 2 * (xf + p * w) ≠ 0) (exf : xf = √(Kg * t + (p * w) ^ 2) - p * w) :
    deriv (fun t ↦ √(Kg * t + (p * w) ^ 2) - p * w) t = Kg / (2 * (xf + p * w)) := by
  subst exf
  have hder : HasDerivAt (fun t ↦ √(Kg * t + (p * w) ^ 2) - p * w) _ t :=
    ((((hasDerivAt_id' _).const_mul Kg).add_const ((p * w) ^ 2)).sqrt (by positivity)).sub_const (p * w)
  rw [hder.deriv]
  ring

/-- For a barrier that thickens in proportion to the silicide, the silicide thickness xs = √(Kg·t/(1 + s·p)) has the time derivative Kg/(2(xs + p·s·xs)), as the rate law requires for the barrier thickness s·xs. -/
theorem accumulating_barrier_growth_satisfies_rate_law (p s Kg t xs : ℝ) (hp : 0 < p) (hs : 0 < s) (hKg : 0 < Kg) (ht : 0 < t)
    (exs : xs = √(Kg * t / (1 + s * p))) :
    deriv (fun t ↦ √(Kg * t / (1 + s * p))) t = Kg / (2 * (xs + p * s * xs)) := by
  subst exs
  have hder : HasDerivAt (fun t ↦ √(Kg * t / (1 + s * p))) _ t :=
    (((hasDerivAt_id' _).const_mul Kg).div_const (1 + s * p)).sqrt (by positivity)
  rw [hder.deriv]
  field_simp

end SilicideGrowthThroughAFixedOr
